import Mathlib

/-!
# Bond-order sharing for a hydrogen atom on a metal surface

A hydrogen atom binds to n metal atoms of a surface site. Each metal–H pair is assumed to have the Morse energy −Q₀(2x − x²), with its zero at infinite separation. Here Q₀ is the depth of a single metal–H bond and x is the bond order, which is 1 at the single-bond length and decays exponentially as the bond gets longer. The pair energies add up, and binding energies are given as positive numbers in units of Q₀.

X is the total bond order of the site, and xi = n − X is the amount by which it falls short of one full unit per metal atom. For a threefold site with total bond order 1, u and v are the deviations of the first two bond orders from 1/3, so the third bond order is 1/3 − u − v.
-/

open Real

namespace BondOrderSharingForAHydrogen

/-- If a total bond order X is shared equally among n metal atoms, the n Morse bonds together have the binding energy 2X − X²/n, in units of Q₀. -/
theorem binding_energy_of_equally_shared_bond_order (n X : ℝ) (hn : 0 < n) (hX : 0 < X) :
    n * (2 * (X / n) - (X / n) ^ 2) = 2 * X - X ^ 2 / n := by
  field_simp

/-- With equal sharing and a total bond order of n − xi, the binding energy in units of Q₀ is n − xi²/n. -/
theorem binding_energy_in_terms_of_shortfall_from_saturation (n xi : ℝ) (hn : 0 < n) (hxi : 0 < xi) :
    2 * (n - xi) - (n - xi) ^ 2 / n = n - xi ^ 2 / n := by
  field_simp
  ring

/-- For a total bond order of 1 shared equally, going from n to n + 1 metal atoms raises the binding energy by 1/(n(n + 1)), in units of Q₀. -/
theorem binding_energy_gain_from_one_more_metal_atom (n : ℝ) (hn : 0 < n) :
    2 - 1 / (n + 1) - (2 - 1 / n) = 1 / (n * (n + 1)) := by
  field_simp
  ring

/-- For three bond orders that add up to 1, the sum of their squares exceeds its equal-sharing value 1/3 by the sum of their squared deviations from 1/3. -/
theorem sum_of_squared_bond_orders_excess_eq_imbalance (u v : ℝ) :
    (1 / 3 + u) ^ 2 + (1 / 3 + v) ^ 2 + (1 / 3 - u - v) ^ 2 - 1 / 3 = u ^ 2 + v ^ 2 + (u + v) ^ 2 := by
  ring

end BondOrderSharingForAHydrogen
